import Mathlib

/-!
# Spread and calibration of an inverter delay line with correlated stages

A line consists of N inverters. Over fabricated lines, each stage delay has mean m and standard deviation s, and every pair of stages has correlation rho. For 0 < rho < 1, the relative spread of the total delay is (s/m)√rho·√(1+z), where z = (1−rho)/(rho·N).

Calibration assigns to tap x, the output of inverter x, the fraction x/N of the measured total delay. The remaining error is a weighted sum of stage delays, with weight 1 − x/N for the first x stages and −x/N for the other N − x. Its variance divided by s² is rho times the squared sum of the weights (shared part) plus 1 − rho times the sum of the squared weights (private part). The theorems are algebraic steps in which N, x, rho and z are positive real numbers.
-/

open Real

namespace SpreadAndCalibrationOfAnInverter

/-- For z > 0, the first-order approximation 1 + z/2 exceeds √(1+z) by exactly (√(1+z) − 1)²/2. -/
theorem sqrt_first_order_error_eq_half_square (z : ℝ) (hz : 0 < z) :
    1 + z / 2 - √(1 + z) = (√(1 + z) - 1) ^ 2 / 2 := by
  grind

/-- The shared and private parts of the error variance at tap x after calibration, in units of s² and written in terms of the stage weights, add up to (1 − rho)·x·(1 − x/N). -/
theorem calibrated_tap_variance_closed_form (N rho x : ℝ) (hN : 0 < N) (hrho : 0 < rho) (hx : 0 < x) :
    rho * (x * (1 - x / N) - (N - x) * x / N) ^ 2 + (1 - rho) * (x * (1 - x / N) ^ 2 + (N - x) * (x / N) ^ 2) = (1 - rho) * x * (1 - x / N) := by
  field_simp
  ring

end SpreadAndCalibrationOfAnInverter
